import Mathlib

/-!
# Axial misfit stress in an embedded wire of elliptical section

A long wire of elliptical section lies along z in an infinite matrix, joined to it coherently. Both are linear elastic and isotropic with the same Young's modulus Es, Poisson ratio nu and Lamé constants lamS (λ) and muS (μ, the shear modulus). Strains are small, and there is no displacement along z. The semi-axes of the section are a along x and b along y. The misfit mis is the linear strain, equal in all directions, that the wire would take on relative to the matrix if released. As and Bs are the total strains in the wire along x and y, measured from the unstrained matrix; their formulas are premises here. Tensile stress is positive.
-/

open Real

namespace AxialMisfitStressInAnEmbedded

/-- The ratio (3λ + 2μ)/(λ + 2μ) of the Lamé constants equals (1 + ν)/(1 − ν), where ν is the Poisson ratio. -/
theorem lame_ratio_eq_poisson_form (nu Es lamS muS : ℝ) (hnu : 0 < nu) (hEs : 0 < Es) (hne : (1 + nu) * (1 - 2 * nu) ≠ 0)
    (hne1 : lamS + 2 * muS ≠ 0) (hne2 : 1 - nu ≠ 0)
    (elamS : lamS = Es * nu / ((1 + nu) * (1 - 2 * nu))) (emuS : muS = Es / (2 * (1 + nu))) :
    (3 * lamS + 2 * muS) / (lamS + 2 * muS) = (1 + nu) / (1 - nu) := by
  subst emuS elamS
  grind

/-- With the given strains As and Bs and no total strain along the axis, the axial stress from Hooke's law in the wire is −Es · mis/(1 − nu). -/
theorem axial_stress_in_elliptical_wire (a b nu Es mis As Bs lamS muS : ℝ) (ha : 0 < a) (hb : 0 < b) (hnu : 0 < nu)
    (hEs : 0 < Es) (hmis : 0 < mis) (hne : 1 - nu ≠ 0) (hne1 : (1 + nu) * (1 - 2 * nu) ≠ 0)
    (eAs : As = (1 + nu) / (1 - nu) * mis * b / (a + b))
    (eBs : Bs = (1 + nu) / (1 - nu) * mis * a / (a + b))
    (elamS : lamS = Es * nu / ((1 + nu) * (1 - 2 * nu))) (emuS : muS = Es / (2 * (1 + nu))) :
    lamS * (As + Bs - 3 * mis) - 2 * muS * mis = (-Es) * mis / (1 - nu) := by
  subst emuS elamS eBs eAs
  grind

end AxialMisfitStressInAnEmbedded
